import Mathlib

/-!
# Prediction variance of a cubic fit to four columns of reticle marks

One component of a reticle's registration error is a cubic in u = x/a, where x is the position along the slit, measured from the centre, and a is the half-width of the pattern area. It is fitted by unweighted least squares to N readings with uncorrelated, zero-mean errors of equal variance s². The marks stand in four equally filled columns at u = −1, −b, b, 1, with 0 < b < 1. The fitted value at u weights the column means by the Lagrange cubics Lm1, Lmb, Lpb, Lp1, in that order. Its variance is (4s²/N)·S, where the variance factor S is the sum of the squared weights. Sgen is S for general b, Sopt is S for b = bo = 1/√5, and Sev is S for even spacing, b = be = 1/3.
-/

open Real

namespace PredictionVarianceOfACubicFit

/-- At every position u, the weights of the four column means add up to 1. -/
theorem column_weights_sum_to_one (u b Lm1 Lmb Lp1 Lpb : ℝ) (hb : 0 < b) (hne : 2 * (1 - b ^ 2) ≠ 0)
    (hne1 : 2 * b * (1 - b ^ 2) ≠ 0)
    (eLm1 : Lm1 = (u ^ 2 - b ^ 2) * (1 - u) / (2 * (1 - b ^ 2)))
    (eLmb : Lmb = (1 - u ^ 2) * (b - u) / (2 * b * (1 - b ^ 2)))
    (eLp1 : Lp1 = (u ^ 2 - b ^ 2) * (1 + u) / (2 * (1 - b ^ 2)))
    (eLpb : Lpb = (1 - u ^ 2) * (b + u) / (2 * b * (1 - b ^ 2))) :
    Lm1 + Lmb + Lpb + Lp1 = 1 := by
  subst eLpb eLp1 eLmb eLm1
  grind

/-- Applied to the values of u³ at the columns −1, −b, b and 1, the four weights return u³ at every position u. -/
theorem column_weights_reproduce_u_cubed (u b Lm1 Lmb Lp1 Lpb : ℝ) (hb : 0 < b) (hne : 2 * (1 - b ^ 2) ≠ 0)
    (hne1 : 2 * b * (1 - b ^ 2) ≠ 0)
    (eLm1 : Lm1 = (u ^ 2 - b ^ 2) * (1 - u) / (2 * (1 - b ^ 2)))
    (eLmb : Lmb = (1 - u ^ 2) * (b - u) / (2 * b * (1 - b ^ 2)))
    (eLp1 : Lp1 = (u ^ 2 - b ^ 2) * (1 + u) / (2 * (1 - b ^ 2)))
    (eLpb : Lpb = (1 - u ^ 2) * (b + u) / (2 * b * (1 - b ^ 2))) :
    (-Lm1) - b ^ 3 * Lmb + b ^ 3 * Lpb + Lp1 = u ^ 3 := by
  subst eLpb eLp1 eLmb eLm1
  grind

/-- The squares of the four column weights add up to Sgen = [b²(u² − b²)²(1 + u²) + (1 − u²)²(b² + u²)] / [2b²(1 − b²)²]. -/
theorem sum_of_squared_weights_closed_form (u b Lm1 Lmb Lp1 Lpb Sgen : ℝ) (hb : 0 < b) (hne : 2 * (1 - b ^ 2) ≠ 0)
    (hne1 : 2 * b * (1 - b ^ 2) ≠ 0) (hne2 : 2 * b ^ 2 * (1 - b ^ 2) ^ 2 ≠ 0)
    (eLm1 : Lm1 = (u ^ 2 - b ^ 2) * (1 - u) / (2 * (1 - b ^ 2)))
    (eLmb : Lmb = (1 - u ^ 2) * (b - u) / (2 * b * (1 - b ^ 2)))
    (eLp1 : Lp1 = (u ^ 2 - b ^ 2) * (1 + u) / (2 * (1 - b ^ 2)))
    (eLpb : Lpb = (1 - u ^ 2) * (b + u) / (2 * b * (1 - b ^ 2)))
    (eSgen : Sgen = (b ^ 2 * (u ^ 2 - b ^ 2) ^ 2 * (1 + u ^ 2) + (1 - u ^ 2) ^ 2 * (b ^ 2 + u ^ 2)) / (2 * b ^ 2 * (1 - b ^ 2) ^ 2)) :
    Lm1 ^ 2 + Lmb ^ 2 + Lpb ^ 2 + Lp1 ^ 2 = Sgen := by
  subst eSgen eLpb eLp1 eLmb eLm1
  field_simp
  ring

/-- The closed form of the variance factor equals 1 at the inner column u = b. -/
theorem variance_factor_eq_one_at_inner_column (b : ℝ) (hb : 0 < b) (hne : 2 * b ^ 2 * (1 - b ^ 2) ^ 2 ≠ 0) :
    (b ^ 2 * (b ^ 2 - b ^ 2) ^ 2 * (1 + b ^ 2) + (1 - b ^ 2) ^ 2 * (b ^ 2 + b ^ 2)) / (2 * b ^ 2 * (1 - b ^ 2) ^ 2) = 1 := by
  grind

/-- The closed form of the variance factor equals 1 at the outer column u = 1. -/
theorem variance_factor_eq_one_at_outer_column (b : ℝ) (hb : 0 < b) (hne : 2 * b ^ 2 * (1 - b ^ 2) ^ 2 ≠ 0) :
    (b ^ 2 * (1 ^ 2 - b ^ 2) ^ 2 * (1 + 1 ^ 2) + (1 - 1 ^ 2) ^ 2 * (b ^ 2 + 1 ^ 2)) / (2 * b ^ 2 * (1 - b ^ 2) ^ 2) = 1 := by
  grind

/-- The expression 2[1/(b − 1) + 1/(b + 1) + 1/(2b)], which logarithmic differentiation gives for the slope dS/du at the inner column u = b, equals (1 − 5b²)/[b(1 − b²)]. -/
theorem inner_column_slope_expression_simplifies (b : ℝ) (hb : 0 < b) (hne : b - 1 ≠ 0) (hne1 : b * (1 - b ^ 2) ≠ 0) :
    2 * (1 / (b - 1) + 1 / (b + 1) + 1 / (2 * b)) = (1 - 5 * b ^ 2) / (b * (1 - b ^ 2)) := by
  grind

/-- With the inner columns at u = ±1/√5, the variance factor equals Sopt = 1 − (3/16)(1 − u²)(5u² − 1)². -/
theorem variance_factor_for_inner_columns_at_inv_sqrt_five (u Sopt bo : ℝ) (hne : 2 * bo ^ 2 * (1 - bo ^ 2) ^ 2 ≠ 0)
    (eSopt : Sopt = 1 - 3 * (1 - u ^ 2) * (5 * u ^ 2 - 1) ^ 2 / 16) (ebo : bo = 1 / √5) :
    (bo ^ 2 * (u ^ 2 - bo ^ 2) ^ 2 * (1 + u ^ 2) + (1 - u ^ 2) ^ 2 * (bo ^ 2 + u ^ 2)) / (2 * bo ^ 2 * (1 - bo ^ 2) ^ 2) = Sopt := by
  subst ebo eSopt
  simp
  ring

/-- With evenly spaced columns, the inner ones at u = ±1/3, the variance factor equals Sev = 1 + (1 − u²)(9u² − 1)(23 − 45u²)/64. -/
theorem variance_factor_for_evenly_spaced_columns (u Sev be : ℝ) (hne : 2 * be ^ 2 * (1 - be ^ 2) ^ 2 ≠ 0)
    (eSev : Sev = 1 + (1 - u ^ 2) * (9 * u ^ 2 - 1) * (23 - 45 * u ^ 2) / 64)
    (ebe : be = 1 / 3) :
    (be ^ 2 * (u ^ 2 - be ^ 2) ^ 2 * (1 + u ^ 2) + (1 - u ^ 2) ^ 2 * (be ^ 2 + u ^ 2)) / (2 * be ^ 2 * (1 - be ^ 2) ^ 2) = Sev := by
  subst ebe eSev
  ring

end PredictionVarianceOfACubicFit
